import Mathlib

/-!
# Two steps toward the BCS critical field and its deviation from a parabola

In mean-field BCS theory, electrons attract with constant strength U within an energy W of the chemical potential, and the density of states per spin and volume, N₀, is constant. For electron energy ξ measured from the chemical potential, gap Δ and temperature T, set x = ξ/(kBT) and y = Δ/(kBT). The free energy density relative to the normal state is

Δ²/U + N₀(kBT)² ∫ [−4 ln cosh(√(x² + y²)/2) + 4 ln cosh(x/2)] dx,

integrated from 0 to W/(kBT). At equilibrium it equals −μ₀Hc²/2, where Hc is the thermodynamic critical field.

To compare h = Hc(T)/Hc(0) with the parabolic law 1 − (T/Tc)², where Tc is the transition temperature, h² is compared with (1 − s)², where s = (T/Tc)². In the second theorem, u and v are two values of s, and th is the interpolation weight of v.
-/

open Real

namespace TwoStepsTowardTheBcsCritical

/-- For positive reduced energy x and reduced gap y, the gap-dependent term −4 ln cosh(√(x² + y²)/2) of the free energy integrand has the derivative −2y tanh(√(x² + y²)/2)/√(x² + y²) with respect to y. -/
theorem free_energy_integrand_deriv_reduced_gap (x y : ℝ) (hx : 0 < x) (hy : 0 < y) :
    deriv (fun y ↦ (-4) * log (cosh (√(x ^ 2 + y ^ 2) / 2))) y = (-2) * y * tanh (√(x ^ 2 + y ^ 2) / 2) / √(x ^ 2 + y ^ 2) := by
  have hder : HasDerivAt (fun y ↦ (-4) * log (cosh (√(x ^ 2 + y ^ 2) / 2))) _ y :=
    ((((((hasDerivAt_id' _).fun_pow 2).const_add (x ^ 2)).sqrt (by positivity)).div_const 2).cosh.log (by positivity)).const_mul (-4)
  rw [hder.deriv]
  simp only [Real.sinh_eq, Real.cosh_eq, Real.tanh_eq_sinh_div_cosh]
  field_simp
  ring

/-- For positive u, v and th, the squared parabolic law (1 − s)² at s = (1 − th)u + th·v equals the value of its chord through s = u and s = v, minus th(1 − th)(v − u)². -/
theorem squared_parabolic_law_eq_chord_sub_correction (u v th : ℝ) (hu : 0 < u) (hv : 0 < v) (hth : 0 < th) :
    (1 - ((1 - th) * u + th * v)) ^ 2 = (1 - th) * (1 - u) ^ 2 + th * (1 - v) ^ 2 - th * (1 - th) * (v - u) ^ 2 := by
  ring

end TwoStepsTowardTheBcsCritical
